import Mathlib

/-!
# Coefficient of performance of a thermoelectric cascade

A thermoelectric cascade pumps heat through a series of cooling stages, without heat leaks between them. The coefficient of performance (COP) is the heat absorbed at the cold end divided by the electrical power.

A single stage has constant Seebeck coefficient Sb, electrical resistance Rr and thermal conductance Kc, and half of its Joule heat reaches each junction. Its cold junction is at temperature T0 and its hot junction at T0 + D. The electric current is cur, the scaled current is u = cur·Rr/(Sb·D), and Zs = Sb²/(Kc·Rr) is the figure of merit.

For the whole cascade, y is the natural logarithm of the heat rejected at the hot end divided by the heat absorbed at the cold end, so that the COP is 1/(exp y − 1).
-/

open Real

namespace CoefficientOfPerformanceOfAThermoelectric

/-- The COP of a single stage, the absorbed heat Sb·T0·cur − cur²·Rr/2 − Kc·D divided by the electrical power Sb·cur·D + cur²·Rr, equals −1/2 + (Zs·(T0 + D/2)·u − 1)/(Zs·D·u·(1 + u)). -/
theorem stage_cop_in_terms_of_scaled_current (Sb Rr Kc u T0 D Zs cur : ℝ) (hSb : 0 < Sb) (hRr : 0 < Rr) (hKc : 0 < Kc) (hu : 0 < u)
    (hT0 : 0 < T0) (hD : 0 < D) (eZs : Zs = Sb ^ 2 / (Kc * Rr))
    (ecur : cur = u * Sb * D / Rr) :
    (Sb * T0 * cur - cur ^ 2 * Rr / 2 - Kc * D) / (Sb * cur * D + cur ^ 2 * Rr) = (-1) / 2 + (Zs * (T0 + D / 2) * u - 1) / (Zs * D * u * (1 + u)) := by
  subst ecur eZs
  field_simp
  ring

/-- The derivative of the cascade's COP with respect to the logarithmic heat ratio y is minus the COP times one plus the COP. -/
theorem deriv_cascade_cop_wrt_log_heat_ratio (y : ℝ) (hy : 0 < y) (hne : exp y - 1 ≠ 0) :
    deriv (fun y ↦ 1 / (exp y - 1)) y = (-(1 / (exp y - 1))) * (1 + 1 / (exp y - 1)) := by
  have hder : HasDerivAt (fun y ↦ 1 / (exp y - 1)) _ y :=
    (hasDerivAt_const _ 1).fun_div ((hasDerivAt_id' _).exp.sub_const 1) hne
  rw [hder.deriv]
  field_simp
  ring

end CoefficientOfPerformanceOfAThermoelectric
